import Mathlib

/-!
# Equilibrium partition of a ligand between two metals on a surface

A large surface carries fixed, independent binding sites of kinds A and B, belonging to two metals. Each site holds at most one ligand, and a fixed number of ligands equilibrates by L–B + A ⇌ L–A + B.

K is the equilibrium constant for transfer from B to A, f the fraction of sites of kind A, t the mean coverage (ligands per site), and y the coverage (occupied fraction) of the B sites. The A coverage θ_A appears as the expression Ky/(1+(K−1)y).

Equilibrium obeys the law of mass action, K = θ_A(1−y)/(y(1−θ_A)), and the ligand balance, t = fθ_A+(1−f)y. Together they give P(y) = 0, where P(y) = ay²+by−t, a = (1−f)(K−1) and b = fK+1−f−t(K−1). The theorems check algebraic steps, taking the variables as positive and the denominators as nonzero.
-/

open Real

namespace EquilibriumPartitionOfALigandBetween

/-- With θ_A = Ky/(1+(K−1)y), the residual fθ_A+(1−f)y−t of the ligand balance, multiplied by 1+(K−1)y, equals the quadratic P(y). -/
theorem ligand_balance_residual_times_denominator_eq_quadratic (K f t y : ℝ) (hK : 0 < K) (hf : 0 < f) (ht : 0 < t) (hy : 0 < y)
    (hne : 1 + (K - 1) * y ≠ 0) :
    (1 + (K - 1) * y) * (f * K * y / (1 + (K - 1) * y) + (1 - f) * y - t) = (1 - f) * (K - 1) * y ^ 2 + (f * K + 1 - f - t * (K - 1)) * y - t := by
  field_simp
  ring

/-- The linear coefficient b of the quadratic for the B coverage equals 1+(K−1)(f−t). -/
theorem quadratic_linear_coefficient_compact_form (K f t : ℝ) (hK : 0 < K) (hf : 0 < f) (ht : 0 < t) :
    f * K + 1 - f - t * (K - 1) = 1 + (K - 1) * (f - t) := by
  ring

/-- The discriminant b²+4at of P, ordered by powers of K, is K²(f−t)² + 2K[(f−t)(1−f+t)+2t(1−f)] + (1−f−t)². -/
theorem discriminant_in_powers_of_equilibrium_constant (K f t : ℝ) (hK : 0 < K) (hf : 0 < f) (ht : 0 < t) :
    (1 + (K - 1) * (f - t)) ^ 2 + 4 * (1 - f) * (K - 1) * t = K ^ 2 * (f - t) ^ 2 + 2 * K * ((f - t) * (1 - f + t) + 2 * t * (1 - f)) + (1 - f - t) ^ 2 := by
  ring

/-- The discriminant b²+4at of P equals the square of K(f−t)+1−f−t plus 4Kt(1−t). -/
theorem discriminant_completed_square (K f t : ℝ) (hK : 0 < K) (hf : 0 < f) (ht : 0 < t) :
    (1 + (K - 1) * (f - t)) ^ 2 + 4 * (1 - f) * (K - 1) * t = (K * (f - t) + 1 - f - t) ^ 2 + 4 * K * t * (1 - t) := by
  ring

/-- With θ_A = Ky/(1+(K−1)y), the difference θ_A−y between the A and B coverages equals (K−1)y(1−θ_A). -/
theorem coverage_difference_between_metals (K y : ℝ) (hK : 0 < K) (hy : 0 < y) (hne : 1 + (K - 1) * y ≠ 0) :
    K * y / (1 + (K - 1) * y) - y = (K - 1) * y * (1 - K * y / (1 + (K - 1) * y)) := by
  grind

end EquilibriumPartitionOfALigandBetween
